import Mathlib

/-!
# Sheath voltage under a ramped substrate bias

A metal substrate facing a plasma is biased through a blocking capacitor by a generator whose voltage changes linearly during a pulse. The ion current density jj is constant, no electrons reach the substrate, and stray capacitance is absent. The sheath acts as a capacitor of fixed width.

cc is the blocking capacitance divided by the substrate area, and cs is the sheath capacitance per area. tt is the time since the start of the pulse. The generator voltage is v0 + ss·tt, with starting value v0 and slope ss. vp is the constant plasma potential. The sheath voltage, plasma potential minus substrate potential, starts at u0 and is taken as u0 − (jj + cc·ss)·tt/(cc + cs). Where the blocking capacitance is changed, cc denotes its original value per area.
-/

open Real

namespace SheathVoltageUnderARampedSubstrate

/-- With the linear sheath voltage, the charge per area on the substrate, summed over the blocking and sheath capacitances, grows at a rate equal to the ion current density. -/
theorem deriv_substrate_charge_eq_ion_current (cc cs jj tt u0 vp ss v0 : ℝ) (hcc : 0 < cc) (hcs : 0 < cs) (hjj : 0 < jj) (htt : 0 < tt)
    (hu0 : 0 < u0) (hvp : 0 < vp) :
    deriv (fun tt ↦ cc * (vp - (u0 - (jj + cc * ss) * tt / (cc + cs)) - (v0 + ss * tt)) + cs * (vp - (u0 - (jj + cc * ss) * tt / (cc + cs)) - vp)) tt = jj := by
  have hder : HasDerivAt (fun tt ↦ cc * (vp - (u0 - (jj + cc * ss) * tt / (cc + cs)) - (v0 + ss * tt)) + cs * (vp - (u0 - (jj + cc * ss) * tt / (cc + cs)) - vp)) _ tt :=
    (((((((hasDerivAt_id' _).const_mul (jj + cc * ss)).div_const (cc + cs)).const_sub u0).const_sub vp).fun_sub (((hasDerivAt_id' _).const_mul ss).const_add v0)).const_mul cc).fun_add (((((((hasDerivAt_id' _).const_mul (jj + cc * ss)).div_const (cc + cs)).const_sub u0).const_sub vp).sub_const vp).const_mul cs)
  rw [hder.deriv]
  field_simp
  ring

/-- If the generator voltage has the slope −jj/cc, the sheath voltage at time tt equals its starting value. -/
theorem sheath_voltage_constant_for_compensating_ramp (cc cs jj tt u0 : ℝ) (hcc : 0 < cc) (hcs : 0 < cs) (hjj : 0 < jj) (htt : 0 < tt)
    (hu0 : 0 < u0) :
    u0 - (jj + cc * ((-jj) / cc)) * tt / (cc + cs) = u0 := by
  field_simp
  ring

/-- If the generator voltage stays constant, the sheath voltage falls by jj·tt/(cc + cs) within the time tt. -/
theorem sheath_voltage_drop_for_flat_pulse (cc cs jj tt u0 : ℝ) (hcc : 0 < cc) (hcs : 0 < cs) (hjj : 0 < jj) (htt : 0 < tt)
    (hu0 : 0 < u0) :
    u0 - (u0 - (jj + cc * 0) * tt / (cc + cs)) = jj * tt / (cc + cs) := by
  ring

/-- With the blocking capacitance halved and the ramp slope kept at −jj/cc, the rate of change of the sheath voltage simplifies to −jj/(cc + 2·cs). -/
theorem sheath_voltage_rate_after_halving_blocking_capacitance (cc cs jj : ℝ) (hcc : 0 < cc) (hcs : 0 < cs) (hjj : 0 < jj) :
    (-(jj - jj / 2)) / (cc / 2 + cs) = (-jj) / (cc + 2 * cs) := by
  field_simp
  ring

/-- With the blocking capacitance doubled and the ramp slope kept at −jj/cc, the rate of change of the sheath voltage simplifies to jj/(2·cc + cs). -/
theorem sheath_voltage_rate_after_doubling_blocking_capacitance (cc cs jj : ℝ) (hcc : 0 < cc) (hcs : 0 < cs) (hjj : 0 < jj) :
    (-(jj - 2 * jj)) / (2 * cc + cs) = jj / (2 * cc + cs) := by
  ring

end SheathVoltageUnderARampedSubstrate
